import Mathlib

/-!
# Rotational crossing of two coupled levels: slopes, singlet fractions and gap

A ¹Σ⁺ level (1) and a ³Π₀ level (2) of a diatomic molecule interact through a constant spin–orbit element v; other levels and centrifugal distortion are neglected. With x = J(J+1) treated as continuous, the unperturbed energies are e1 = p1+q1·x and e2 = p2+q2·x, where p1, p2 are term origins and q1, q2 rotational constants. Their difference dlx = e1−e2 = bb·(x−xx), with bb = q1−q2, vanishes at the crossing x = xx. The upper and lower perturbed energies are Eps, Ems = (e1+e2±gs)/2, with gap gs = gpx = √(dlx²+4v²). Their singlet fractions, the residues of the resolvent's singlet element, are Zps = (Eps−e2)/gs and Zms = (e2−Ems)/gs.

For comparison, a separate, hypothetical two-level model replaces v by bet·√x, with bet constant; its gap is gvx = √(dlx²+4·bet²·x). That model does not describe the ¹Σ⁺–³Π₀ spin–orbit interaction, which is independent of J.
-/

open Real

namespace RotationalCrossingOfTwoCoupledLevels

/-- For constant coupling v, the derivative of the upper perturbed energy with respect to x is the mean of q1 and q2 with weights (1 + dlx/gpx)/2 and (1 − dlx/gpx)/2, respectively. -/
theorem upper_level_slope_is_weighted_mean_of_rotational_constants (v x p1 p2 q1 q2 dlx gpx : ℝ) (hv : 0 < v) (hx : 0 < x) (hp1 : 0 < p1) (hp2 : 0 < p2)
    (hq1 : 0 < q1) (hq2 : 0 < q2) (hne : gpx ≠ 0) (edlx : dlx = p1 - p2 + (q1 - q2) * x)
    (egpx : gpx = √(dlx ^ 2 + 4 * v ^ 2)) :
    deriv (fun x ↦ (p1 + p2 + (q1 + q2) * x + √((p1 - p2 + (q1 - q2) * x) ^ 2 + 4 * v ^ 2)) / 2) x = q1 * (1 + dlx / gpx) / 2 + q2 * (1 - dlx / gpx) / 2 := by
  subst egpx edlx
  have hder : HasDerivAt (fun x ↦ (p1 + p2 + (q1 + q2) * x + √((p1 - p2 + (q1 - q2) * x) ^ 2 + 4 * v ^ 2)) / 2) _ x :=
    ((((hasDerivAt_id' _).const_mul (q1 + q2)).const_add (p1 + p2)).fun_add ((((((hasDerivAt_id' _).const_mul (q1 - q2)).const_add (p1 - p2)).fun_pow 2).add_const (4 * v ^ 2)).sqrt (by positivity))).div_const 2
  rw [hder.deriv]
  ring

/-- For constant coupling v, the derivative of the lower perturbed energy with respect to x is the mean of q1 and q2 with weights (1 − dlx/gpx)/2 and (1 + dlx/gpx)/2, respectively. -/
theorem lower_level_slope_is_weighted_mean_of_rotational_constants (v x p1 p2 q1 q2 dlx gpx : ℝ) (hv : 0 < v) (hx : 0 < x) (hp1 : 0 < p1) (hp2 : 0 < p2)
    (hq1 : 0 < q1) (hq2 : 0 < q2) (hne : gpx ≠ 0) (edlx : dlx = p1 - p2 + (q1 - q2) * x)
    (egpx : gpx = √(dlx ^ 2 + 4 * v ^ 2)) :
    deriv (fun x ↦ (p1 + p2 + (q1 + q2) * x - √((p1 - p2 + (q1 - q2) * x) ^ 2 + 4 * v ^ 2)) / 2) x = q1 * (1 - dlx / gpx) / 2 + q2 * (1 + dlx / gpx) / 2 := by
  subst egpx edlx
  have hder : HasDerivAt (fun x ↦ (p1 + p2 + (q1 + q2) * x - √((p1 - p2 + (q1 - q2) * x) ^ 2 + 4 * v ^ 2)) / 2) _ x :=
    ((((hasDerivAt_id' _).const_mul (q1 + q2)).const_add (p1 + p2)).fun_sub ((((((hasDerivAt_id' _).const_mul (q1 - q2)).const_add (p1 - p2)).fun_pow 2).add_const (4 * v ^ 2)).sqrt (by positivity))).div_const 2
  rw [hder.deriv]
  ring

/-- The singlet fraction of the upper level minus that of the lower level equals the unperturbed energy difference e1 − e2 divided by the gap gs. -/
theorem singlet_fraction_difference_eq_unperturbed_difference_over_gap (e1 e2 v gs Ems Zms Eps Zps : ℝ) (he1 : 0 < e1) (he2 : 0 < e2) (hv : 0 < v)
    (hne : gs ≠ 0) (egs : gs = √((e1 - e2) ^ 2 + 4 * v ^ 2))
    (eEms : Ems = (e1 + e2 - gs) / 2) (eZms : Zms = (e2 - Ems) / gs)
    (eEps : Eps = (e1 + e2 + gs) / 2) (eZps : Zps = (Eps - e2) / gs) :
    Zps - Zms = (e1 - e2) / gs := by
  subst eZps eEps eZms eEms egs
  ring

/-- For constant coupling v, the squared gap bb²·(x − xx)² + 4v² has zero derivative with respect to x at the unperturbed crossing x = xx. -/
theorem squared_gap_stationary_at_crossing (v bb xx : ℝ) (hv : 0 < v) (hbb : 0 < bb) (hxx : 0 < xx) :
    deriv (fun x ↦ bb ^ 2 * (x - xx) ^ 2 + 4 * v ^ 2) xx = 0 := by
  have hder : HasDerivAt (fun x ↦ bb ^ 2 * (x - xx) ^ 2 + 4 * v ^ 2) _ xx :=
    ((((hasDerivAt_id' _).sub_const xx).fun_pow 2).const_mul (bb ^ 2)).add_const (4 * v ^ 2)
  rw [hder.deriv]
  ring

/-- In the hypothetical model with coupling bet·√x, the derivative of the upper energy with respect to x is the mean of q1 and q2 with weights (1 ± dlx/gvx)/2, plus an extra term. This term is the x-derivative of the coupling times twice the coupling, divided by the gap gvx. -/
theorem hypothetical_sqrt_coupling_upper_slope_with_coupling_derivative (x p1 p2 q1 q2 bet dlx gvx : ℝ) (hx : 0 < x) (hp1 : 0 < p1) (hp2 : 0 < p2) (hq1 : 0 < q1)
    (hq2 : 0 < q2) (hbet : 0 < bet) (hne : gvx ≠ 0) (edlx : dlx = p1 - p2 + (q1 - q2) * x)
    (egvx : gvx = √(dlx ^ 2 + 4 * bet ^ 2 * x)) :
    deriv (fun x ↦ (p1 + p2 + (q1 + q2) * x + √((p1 - p2 + (q1 - q2) * x) ^ 2 + 4 * bet ^ 2 * x)) / 2) x = q1 * (1 + dlx / gvx) / 2 + q2 * (1 - dlx / gvx) / 2 + deriv (fun x ↦ bet * √x) x * 2 * bet * √x / gvx := by
  subst egvx edlx
  have hder1 : HasDerivAt (fun x ↦ (p1 + p2 + (q1 + q2) * x + √((p1 - p2 + (q1 - q2) * x) ^ 2 + 4 * bet ^ 2 * x)) / 2) _ x :=
    ((((hasDerivAt_id' _).const_mul (q1 + q2)).const_add (p1 + p2)).fun_add ((((((hasDerivAt_id' _).const_mul (q1 - q2)).const_add (p1 - p2)).fun_pow 2).fun_add ((hasDerivAt_id' _).const_mul (4 * bet ^ 2))).sqrt (by positivity))).div_const 2
  have hder2 : HasDerivAt (fun x ↦ bet * √x) _ x :=
    ((hasDerivAt_id' _).sqrt (by positivity)).const_mul bet
  rw [hder1.deriv, hder2.deriv]
  field_simp
  ring

/-- In the hypothetical model with coupling bet·√x, the derivative of the upper energy with respect to x equals the mean of q1 and q2 with weights (1 ± dlx/gvx)/2, plus bet²/gvx. -/
theorem hypothetical_sqrt_coupling_upper_slope_explicit (x p1 p2 q1 q2 bet dlx gvx : ℝ) (hx : 0 < x) (hp1 : 0 < p1) (hp2 : 0 < p2) (hq1 : 0 < q1)
    (hq2 : 0 < q2) (hbet : 0 < bet) (hne : gvx ≠ 0) (edlx : dlx = p1 - p2 + (q1 - q2) * x)
    (egvx : gvx = √(dlx ^ 2 + 4 * bet ^ 2 * x)) :
    deriv (fun x ↦ (p1 + p2 + (q1 + q2) * x + √((p1 - p2 + (q1 - q2) * x) ^ 2 + 4 * bet ^ 2 * x)) / 2) x = q1 * (1 + dlx / gvx) / 2 + q2 * (1 - dlx / gvx) / 2 + bet ^ 2 / gvx := by
  subst egvx edlx
  have hder : HasDerivAt (fun x ↦ (p1 + p2 + (q1 + q2) * x + √((p1 - p2 + (q1 - q2) * x) ^ 2 + 4 * bet ^ 2 * x)) / 2) _ x :=
    ((((hasDerivAt_id' _).const_mul (q1 + q2)).const_add (p1 + p2)).fun_add ((((((hasDerivAt_id' _).const_mul (q1 - q2)).const_add (p1 - p2)).fun_pow 2).fun_add ((hasDerivAt_id' _).const_mul (4 * bet ^ 2))).sqrt (by positivity))).div_const 2
  rw [hder.deriv]
  ring

/-- In the hypothetical model with coupling bet·√x, the derivative of the squared gap with respect to x equals 4·bet² at the unperturbed crossing x = xx. -/
theorem hypothetical_sqrt_coupling_squared_gap_slope_at_crossing (bb xx bet : ℝ) (hbb : 0 < bb) (hxx : 0 < xx) (hbet : 0 < bet) :
    deriv (fun x ↦ bb ^ 2 * (x - xx) ^ 2 + 4 * bet ^ 2 * x) xx = 4 * bet ^ 2 := by
  have hder : HasDerivAt (fun x ↦ bb ^ 2 * (x - xx) ^ 2 + 4 * bet ^ 2 * x) _ xx :=
    ((((hasDerivAt_id' _).sub_const xx).fun_pow 2).const_mul (bb ^ 2)).fun_add ((hasDerivAt_id' _).const_mul (4 * bet ^ 2))
  rw [hder.deriv]
  ring

/-- In the hypothetical model with coupling bet·√x, the squared gap equals the constant-coupling expression with xx replaced by xx − 2·bet²/bb² and v² replaced by bet²·xx − bet⁴/bb². -/
theorem hypothetical_sqrt_coupling_squared_gap_completed_square (x bb xx bet : ℝ) (hx : 0 < x) (hbb : 0 < bb) (hxx : 0 < xx) (hbet : 0 < bet) :
    bb ^ 2 * (x - xx) ^ 2 + 4 * bet ^ 2 * x = bb ^ 2 * (x - xx + 2 * bet ^ 2 / bb ^ 2) ^ 2 + 4 * (bet ^ 2 * xx - bet ^ 4 / bb ^ 2) := by
  field_simp
  ring

end RotationalCrossingOfTwoCoupledLevels
